import Mathlib

/-!
# Slope of the 9-3 physisorption potential

An O₂ molecule, treated as a point, is at height z above the flat edge of an alumina film. The film is modelled as a half-space filled with oxide sites at the constant number density nn. The molecule interacts with each site through the 12-6 pair energy 4·ep·((sig/r)¹² − (sig/r)⁶), where r is their distance, ep is the depth of the pair well and sig is the distance at which the pair energy passes through zero. The pair energies add up, and the sites do not move. The total energy is then the 9-3 potential V(z) = (2π/3)·nn·ep·sig³·((2/15)(sig/z)⁹ − (sig/z)³), which is the starting point here. A thin sheet of the solid at vertical distance z from the molecule contributes the energy 8π·nn·ep·(sig¹²/(10z¹⁰) − sig⁶/(4z⁴)) per unit thickness.
-/

open Real

namespace SlopeOfThePhysisorptionPotential

/-- The derivative of the 9-3 potential with respect to the height z is 2π·nn·ep·sig⁶/z⁴ times the factor 1 − (2/5)(sig/z)⁶. -/
theorem deriv_nine_three_potential (z sig ep nn : ℝ) (hz : 0 < z) (hsig : 0 < sig) (hep : 0 < ep) (hnn : 0 < nn) :
    deriv (fun z ↦ 2 * π / 3 * nn * ep * sig ^ 3 * (2 / 15 * (sig / z) ^ 9 - (sig / z) ^ 3)) z = 2 * π * nn * ep * sig ^ 6 / z ^ 4 * (1 - 2 / 5 * (sig / z) ^ 6) := by
  have hder : HasDerivAt (fun z ↦ 2 * π / 3 * nn * ep * sig ^ 3 * (2 / 15 * (sig / z) ^ 9 - (sig / z) ^ 3)) _ z :=
    (((((hasDerivAt_const _ sig).fun_div (hasDerivAt_id' _) (by positivity)).fun_pow 9).const_mul (2 / 15)).fun_sub (((hasDerivAt_const _ sig).fun_div (hasDerivAt_id' _) (by positivity)).fun_pow 3)).const_mul (2 * π / 3 * nn * ep * sig ^ 3)
  rw [hder.deriv]
  ring

/-- The negative derivative of the 9-3 potential with respect to the height z equals the energy per unit thickness of a thin sheet of the solid at distance z from the molecule. -/
theorem neg_deriv_potential_eq_sheet_energy (z sig ep nn : ℝ) (hz : 0 < z) (hsig : 0 < sig) (hep : 0 < ep) (hnn : 0 < nn) :
    -deriv (fun z ↦ 2 * π / 3 * nn * ep * sig ^ 3 * (2 / 15 * (sig / z) ^ 9 - (sig / z) ^ 3)) z = 8 * π * nn * ep * (sig ^ 12 / (10 * z ^ 10) - sig ^ 6 / (4 * z ^ 4)) := by
  have hder : HasDerivAt (fun z ↦ 2 * π / 3 * nn * ep * sig ^ 3 * (2 / 15 * (sig / z) ^ 9 - (sig / z) ^ 3)) _ z :=
    (((((hasDerivAt_const _ sig).fun_div (hasDerivAt_id' _) (by positivity)).fun_pow 9).const_mul (2 / 15)).fun_sub (((hasDerivAt_const _ sig).fun_div (hasDerivAt_id' _) (by positivity)).fun_pow 3)).const_mul (2 * π / 3 * nn * ep * sig ^ 3)
  rw [hder.deriv]
  ring

end SlopeOfThePhysisorptionPotential
